import Mathlib

/-!
# Energy curvature and double-well field of a polarised insulating crystal

A uniform, single-domain insulating crystal is polarised along its polar axis. Its energy per volume, without the macroscopic field energy, depends on the polarisation and one internal coordinate. At a stationary state, rr and kk are the second derivatives of this energy with respect to the polarisation and to the internal coordinate, and bb is the mixed one. y and z are small changes of the polarisation and of the internal coordinate. kap is the curvature added by the field energy at fixed electric displacement, 1/ε₀.

For the double well, the energy per volume minimised at fixed polarisation p is w0·((p/ps)² − 1)², with minima at ±ps and barrier height w0. Its derivative with respect to p is the electric field fsym. x is the reduced polarisation p/ps.
-/

open Real

namespace EnergyCurvatureAndDoubleWellField

/-- Twice the second-order energy change at fixed displacement is a sum of two square terms. The first is the squared polarisation change times rr − bb²/kk + kap, and the second is kk times the square of the internal coordinate's deviation from −bb·y/kk. -/
theorem second_order_energy_complete_square (rr bb kk y z kap : ℝ) (hrr : 0 < rr) (hbb : 0 < bb) (hkk : 0 < kk) (hy : 0 < y)
    (hz : 0 < z) (hkap : 0 < kap) :
    (rr + kap) * y ^ 2 + 2 * bb * y * z + kk * z ^ 2 = (rr - bb ^ 2 / kk + kap) * y ^ 2 + kk * (z + bb * y / kk) ^ 2 := by
  field_simp
  ring

/-- The electric field of the double well at polarisation p is (4·w0/ps)·((p/ps)³ − p/ps). -/
theorem double_well_electric_field (p ps w0 fsym : ℝ) (hp : 0 < p) (hps : 0 < ps) (hw0 : 0 < w0)
    (efsym : fsym = deriv (fun p ↦ w0 * ((p / ps) ^ 2 - 1) ^ 2) p) :
    fsym = 4 * w0 / ps * ((p / ps) ^ 3 - p / ps) := by
  subst efsym
  have hder : HasDerivAt (fun p ↦ w0 * ((p / ps) ^ 2 - 1) ^ 2) _ p :=
    (((((hasDerivAt_id' _).div_const ps).fun_pow 2).sub_const 1).fun_pow 2).const_mul w0
  rw [hder.deriv]
  ring

/-- At the polarisation ps/√3, the electric field of the double well is −8·w0/(3√3·ps). -/
theorem double_well_field_at_ps_div_sqrt_three (ps w0 : ℝ) (hps : 0 < ps) (hw0 : 0 < w0) :
    deriv (fun p ↦ w0 * ((p / ps) ^ 2 - 1) ^ 2) (ps / √3) = (-8) * w0 / (3 * √3 * ps) := by
  have hder : HasDerivAt (fun p ↦ w0 * ((p / ps) ^ 2 - 1) ^ 2) _ (ps / √3) :=
    (((((hasDerivAt_id' _).div_const ps).fun_pow 2).sub_const 1).fun_pow 2).const_mul w0
  rw [hder.deriv]
  grind

/-- The double-well field at reduced polarisation x minus its value at 1/√3, in units of 4·w0/ps, factors into (x − 1/√3)²·(x + 2/√3). -/
theorem field_difference_factorization (x : ℝ) :
    x ^ 3 - x + 2 / (3 * √3) = (x - 1 / √3) ^ 2 * (x + 2 / √3) := by
  grind

end EnergyCurvatureAndDoubleWellField
